import Mathlib

/-!
# Curvature of a uniform circular plate under a stressed film

A thin film pulls on one face of a circular elastic plate of radius R with a free edge. The plate has uniform thickness hs, Young's modulus Es, Poisson's ratio v and bending stiffness Ds. Small-slope Kirchhoff plate theory is assumed, with no external load. The film force per unit length is equal in all in-plane directions, with area average fs. At the radius x, measured in units of R, it is fs·(1 + P·g) with g = 2x² − 1, so P is half the edge-minus-centre difference divided by fs. The slope of the plate, in units of hs·fs·R/(2·Ds), is taken as (1/(1 + v) − P/2)·x + P·x³/2, and s0 is its value at x. The area-averaged curvature is hs·fs/(2·Ds·(1 + v)).
-/

open Real

namespace CurvatureOfAUniformCircularPlate

/-- With the bending stiffness of a plate inserted, the average curvature hs·fs/(2·Ds·(1 + v)) equals 6·(1 − v)·fs/(Es·hs²). -/
theorem mean_curvature_from_young_modulus (v Es hs fs Ds : ℝ) (hv : 0 < v) (hEs : 0 < Es) (hhs : 0 < hs) (hfs : 0 < fs)
    (hne : 12 * (1 - v ^ 2) ≠ 0) (hne1 : 2 * Ds * (1 + v) ≠ 0)
    (eDs : Ds = Es * hs ^ 3 / (12 * (1 - v ^ 2))) :
    hs * fs / (2 * Ds * (1 + v)) = 6 * (1 - v) * fs / (Es * hs ^ 2) := by
  subst eDs
  field_simp
  ring

/-- For the given slope profile, the total radial bending moment of plate and film is zero at the edge x = 1. -/
theorem radial_moment_zero_at_free_edge (v P : ℝ) (hv : 0 < v) (hP : 0 < P) :
    deriv (fun x ↦ (1 / (1 + v) - P / 2) * x + P * x ^ 3 / 2) 1 + v * ((1 / (1 + v) - P / 2) * 1 + P * 1 ^ 3 / 2) / 1 - (1 + P * (2 * 1 ^ 2 - 1)) = 0 := by
  have hder : HasDerivAt (fun x ↦ (1 / (1 + v) - P / 2) * x + P * x ^ 3 / 2) _ 1 :=
    ((hasDerivAt_id' _).const_mul (1 / (1 + v) - P / 2)).fun_add ((((hasDerivAt_id' _).fun_pow 3).const_mul P).div_const 2)
  rw [hder.deriv]
  field_simp
  ring

/-- For the given slope profile, the mean of the radial and circumferential curvatures at x deviates from the area-averaged curvature by the fraction (1 + v)/2 · P·g, which is (1 + v)/2 times the relative deviation of the film force. -/
theorem local_curvature_deviation_follows_film_force (x v P g s0 : ℝ) (hx : 0 < x) (hv : 0 < v) (hP : 0 < P) (eg : g = 2 * x ^ 2 - 1)
    (es0 : s0 = (1 / (1 + v) - P / 2) * x + P * x ^ 3 / 2) :
    (1 + v) / 2 * (deriv (fun x ↦ (1 / (1 + v) - P / 2) * x + P * x ^ 3 / 2) x + s0 / x) - 1 = (1 + v) / 2 * P * g := by
  subst es0 eg
  have hder : HasDerivAt (fun x ↦ (1 / (1 + v) - P / 2) * x + P * x ^ 3 / 2) _ x :=
    ((hasDerivAt_id' _).const_mul (1 / (1 + v) - P / 2)).fun_add ((((hasDerivAt_id' _).fun_pow 3).const_mul P).div_const 2)
  rw [hder.deriv]
  field_simp
  ring

end CurvatureOfAUniformCircularPlate
